import Mathlib

/-!
# Self motion in a liquid: spectral moment ratio and initial value of a model velocity autocorrelation

Consider one particle of mass m in a classical liquid in equilibrium at temperature T. Here vs = √(k_BT/m) is the thermal velocity, and Os is the Einstein frequency, defined so that one acceleration component has mean square Os²·vs². At wave number ks, Mtwo and Mfour are the second and fourth frequency moments of the self dynamic structure factor. Their sum rules are taken as premises: Mtwo = ks²·vs² and Mfour = 3·ks⁴·vs⁴ + ks²·vs²·Os².

In a model of the dynamics, the autocorrelation of one velocity component at times t ≥ 0 is the damped oscillation Z(t) = vs²·exp(−γt)·[cos(ω₁t) + (γ/ω₁)·sin(ω₁t)]. Here γ = 1/(2·taus), ω₁ = √(Os² − γ²), and taus is the relaxation time in the model equation Z″ + Z′/taus + Os²·Z = 0. The quantities ks, vs, Os and taus are positive.
-/

open Real

namespace SelfMotionInALiquidSpectral

/-- Given the sum rules, the fourth moment of the spectrum divided by the square of its second moment equals 3 + (Os/(ks·vs))². -/
theorem spectral_moment_ratio_from_sum_rules (ks vs Os Mfour Mtwo : ℝ) (hks : 0 < ks) (hvs : 0 < vs) (hOs : 0 < Os)
    (eMfour : Mfour = 3 * ks ^ 4 * vs ^ 4 + ks ^ 2 * vs ^ 2 * Os ^ 2)
    (eMtwo : Mtwo = ks ^ 2 * vs ^ 2) :
    Mfour / Mtwo ^ 2 = 3 + (Os / (ks * vs)) ^ 2 := by
  subst eMtwo eMfour
  field_simp

/-- For a nonzero oscillation frequency ω₁, the damped oscillation Z(t) of the model takes the value vs², the squared thermal velocity, at t = 0. -/
theorem damped_velocity_autocorrelation_initial_value (vs Os taus : ℝ) (hvs : 0 < vs) (hOs : 0 < Os) (htaus : 0 < taus)
    (hne : √(Os ^ 2 - (1 / (2 * taus)) ^ 2) ≠ 0) :
    vs ^ 2 * exp ((-(1 / (2 * taus))) * 0) * (cos (√(Os ^ 2 - (1 / (2 * taus)) ^ 2) * 0) + 1 / (2 * taus) / √(Os ^ 2 - (1 / (2 * taus)) ^ 2) * sin (√(Os ^ 2 - (1 / (2 * taus)) ^ 2) * 0)) = vs ^ 2 := by
  norm_num

end SelfMotionInALiquidSpectral
